import Mathlib

/-!
# Nuclear derivatives of a two-site Hirshfeld weight

In constrained density functional theory, the force on a nucleus contains the derivative of the constraint weight with respect to that nucleus's position. In a model of the water dimer cation, each molecule is one site, A or B, carrying a Gaussian orbital of exponent k and a rigid reference density proportional to that orbital's square. The sites lie on an axis at positions ya and yb, and y is the electron's coordinate along it. The reference densities are rA = exp(−2k(y − ya)²) and rB = exp(−2k(y − yb)²), omitting a common factor (normalization and transverse dependence) that cancels in the weight. The Hirshfeld weight of the constrained site A is wk = rA/(rA + rB). The numbers k, y, ya and yb are assumed positive. Each derivative is taken with the other coordinates held fixed.
-/

open Real

namespace NuclearDerivativesOfATwoSite

/-- The derivative of the Hirshfeld weight of A with respect to the position ya of A is −(1 − wk) times the derivative of A's reference density with respect to y, divided by the total reference density rA + rB. -/
theorem weight_deriv_constrained_site_eq_density_gradient_form (y ya yb k rA rB wk : ℝ) (hy : 0 < y) (hya : 0 < ya) (hyb : 0 < yb) (hk : 0 < k)
    (erA : rA = exp ((-2) * k * (y - ya) ^ 2)) (erB : rB = exp ((-2) * k * (y - yb) ^ 2))
    (ewk : wk = rA / (rA + rB)) :
    deriv (fun ya ↦ exp ((-2) * k * (y - ya) ^ 2) / (exp ((-2) * k * (y - ya) ^ 2) + exp ((-2) * k * (y - yb) ^ 2))) ya = (-(1 - wk)) * deriv (fun y ↦ exp ((-2) * k * (y - ya) ^ 2)) y / (rA + rB) := by
  subst ewk erB erA
  have hder1 : HasDerivAt (fun ya ↦ exp ((-2) * k * (y - ya) ^ 2) / (exp ((-2) * k * (y - ya) ^ 2) + exp ((-2) * k * (y - yb) ^ 2))) _ ya :=
    ((((hasDerivAt_id' _).const_sub y).fun_pow 2).const_mul ((-2) * k)).exp.fun_div (((((hasDerivAt_id' _).const_sub y).fun_pow 2).const_mul ((-2) * k)).exp.add_const (exp ((-2) * k * (y - yb) ^ 2))) (by positivity)
  have hder2 : HasDerivAt (fun y ↦ exp ((-2) * k * (y - ya) ^ 2)) _ y :=
    ((((hasDerivAt_id' _).sub_const ya).fun_pow 2).const_mul ((-2) * k)).exp
  rw [hder1.deriv, hder2.deriv]
  field_simp

/-- The derivative of the Hirshfeld weight of A with respect to the position yb of the other site B is wk times the derivative of B's reference density with respect to y, divided by the total reference density rA + rB. -/
theorem weight_deriv_other_site_eq_density_gradient_form (y ya yb k rA rB wk : ℝ) (hy : 0 < y) (hya : 0 < ya) (hyb : 0 < yb) (hk : 0 < k)
    (erA : rA = exp ((-2) * k * (y - ya) ^ 2)) (erB : rB = exp ((-2) * k * (y - yb) ^ 2))
    (ewk : wk = rA / (rA + rB)) :
    deriv (fun yb ↦ exp ((-2) * k * (y - ya) ^ 2) / (exp ((-2) * k * (y - ya) ^ 2) + exp ((-2) * k * (y - yb) ^ 2))) yb = wk * deriv (fun y ↦ exp ((-2) * k * (y - yb) ^ 2)) y / (rA + rB) := by
  subst ewk erB erA
  have hder1 : HasDerivAt (fun yb ↦ exp ((-2) * k * (y - ya) ^ 2) / (exp ((-2) * k * (y - ya) ^ 2) + exp ((-2) * k * (y - yb) ^ 2))) _ yb :=
    (hasDerivAt_const _ (exp ((-2) * k * (y - ya) ^ 2))).fun_div (((((hasDerivAt_id' _).const_sub y).fun_pow 2).const_mul ((-2) * k)).exp.const_add (exp ((-2) * k * (y - ya) ^ 2))) (by positivity)
  have hder2 : HasDerivAt (fun y ↦ exp ((-2) * k * (y - yb) ^ 2)) _ y :=
    ((((hasDerivAt_id' _).sub_const yb).fun_pow 2).const_mul ((-2) * k)).exp
  rw [hder1.deriv, hder2.deriv]
  field_simp
  ring

/-- For Gaussian reference densities, the derivative of the Hirshfeld weight of A with respect to the position ya of A is 4k(y − ya)·wk·(1 − wk). -/
theorem weight_deriv_constrained_site_closed_form (y ya yb k rA rB wk : ℝ) (hy : 0 < y) (hya : 0 < ya) (hyb : 0 < yb) (hk : 0 < k)
    (erA : rA = exp ((-2) * k * (y - ya) ^ 2)) (erB : rB = exp ((-2) * k * (y - yb) ^ 2))
    (ewk : wk = rA / (rA + rB)) :
    deriv (fun ya ↦ exp ((-2) * k * (y - ya) ^ 2) / (exp ((-2) * k * (y - ya) ^ 2) + exp ((-2) * k * (y - yb) ^ 2))) ya = 4 * k * (y - ya) * wk * (1 - wk) := by
  subst ewk erB erA
  have hder : HasDerivAt (fun ya ↦ exp ((-2) * k * (y - ya) ^ 2) / (exp ((-2) * k * (y - ya) ^ 2) + exp ((-2) * k * (y - yb) ^ 2))) _ ya :=
    ((((hasDerivAt_id' _).const_sub y).fun_pow 2).const_mul ((-2) * k)).exp.fun_div (((((hasDerivAt_id' _).const_sub y).fun_pow 2).const_mul ((-2) * k)).exp.add_const (exp ((-2) * k * (y - yb) ^ 2))) (by positivity)
  rw [hder.deriv]
  field_simp
  ring

/-- For Gaussian reference densities, the derivative of the Hirshfeld weight of A with respect to the position yb of B is −4k(y − yb)·wk·(1 − wk). -/
theorem weight_deriv_other_site_closed_form (y ya yb k rA rB wk : ℝ) (hy : 0 < y) (hya : 0 < ya) (hyb : 0 < yb) (hk : 0 < k)
    (erA : rA = exp ((-2) * k * (y - ya) ^ 2)) (erB : rB = exp ((-2) * k * (y - yb) ^ 2))
    (ewk : wk = rA / (rA + rB)) :
    deriv (fun yb ↦ exp ((-2) * k * (y - ya) ^ 2) / (exp ((-2) * k * (y - ya) ^ 2) + exp ((-2) * k * (y - yb) ^ 2))) yb = (-4) * k * (y - yb) * wk * (1 - wk) := by
  subst ewk erB erA
  have hder : HasDerivAt (fun yb ↦ exp ((-2) * k * (y - ya) ^ 2) / (exp ((-2) * k * (y - ya) ^ 2) + exp ((-2) * k * (y - yb) ^ 2))) _ yb :=
    (hasDerivAt_const _ (exp ((-2) * k * (y - ya) ^ 2))).fun_div (((((hasDerivAt_id' _).const_sub y).fun_pow 2).const_mul ((-2) * k)).exp.const_add (exp ((-2) * k * (y - ya) ^ 2))) (by positivity)
  rw [hder.deriv]
  field_simp
  ring

end NuclearDerivativesOfATwoSite
